import Mathlib

/-!
# Two calculus steps for the transition temperature of a weakly attractive Fermi gas

A uniform three-dimensional Fermi gas has a weak contact attraction between different species. Its pairing temperature follows from the divergence of the s-wave vertex.

In the ladder sum, x = ε/EF is the kinetic energy divided by the Fermi energy. Splitting the density-of-states factor as √x = 1 + (√x − 1) gives a piece of the pair bubble whose zero-temperature integrand is sign(x − 1)/(2(√x + 1)).

In the particle-hole correction, s = q/(2kF) is the momentum transfer q divided by twice the Fermi momentum kF. Averaging the static Lindhard function over the Fermi surface leads to the integral of (1 − s²) ln((1 + s)/(1 − s)) from 0 to 1. Integration by parts uses −(1 − s)²(2 + s)/3 as the antiderivative of 1 − s², and 2/(1 − s²) as the logarithm's derivative. In Lean, log is the natural logarithm.
-/

open Real

namespace TwoCalculusStepsForTheTransition

/-- For reduced energy x > 0, the derivative of √x − ln(1 + √x) with respect to x is 1/(2(√x + 1)). -/
theorem pair_bubble_piece_antiderivative (x : ℝ) (hx : 0 < x) :
    deriv (fun x ↦ √x - log (1 + √x)) x = 1 / (2 * (√x + 1)) := by
  have hder : HasDerivAt (fun x ↦ √x - log (1 + √x)) _ x :=
    ((hasDerivAt_id' _).sqrt (by positivity)).fun_sub ((((hasDerivAt_id' _).sqrt (by positivity)).const_add 1).log (by positivity))
  rw [hder.deriv]
  field_simp
  ring

/-- For reduced momentum transfer s > 0 with s² ≠ 1, the product of (1 − s)²(2 + s)/3 and 2/(1 − s²), which is the integrand left by the integration by parts in the Lindhard average, equals (2/3)(2/(1 + s) − s). -/
theorem lindhard_average_by_parts_integrand_simplifies (s : ℝ) (hs : 0 < s) (hne : 1 - s ^ 2 ≠ 0) :
    (1 - s) ^ 2 * (2 + s) / 3 * 2 / (1 - s ^ 2) = 2 / 3 * (2 / (1 + s) - s) := by
  field_simp
  ring

end TwoCalculusStepsForTheTransition
